import Mathlib

/-!
# Two special values of the March–Dollase pole density

A powder of initially randomly oriented platelets is compressed homogeneously along one axis at constant bed volume. Lengths along the axis are multiplied by the March parameter r > 0, and transverse lengths by 1/√r. Each platelet turns rigidly, its face staying parallel to the same material plane of the bed. The density of platelet normals at the angle α from the axis, in multiples of the random density, is then the March–Dollase function P = 1/(√(r²u² + (1 − u²)/r))³, with u = cos α. The theorems take this expression as given and evaluate it at u = 0 and u = 1/√3. The latter is the cosine of the angle between the [001] and [111] directions of a cubic crystal. In both theorems, the hypothesis hr states that r is positive and hne that the denominator of P is nonzero.
-/

open Real

namespace TwoSpecialValuesOfTheMarch

/-- Perpendicular to the compression axis, where cos α = 0, the March–Dollase function equals (√r)³. -/
theorem pole_density_perpendicular_to_axis (r : ℝ) (hr : 0 < r) (hne : (√(r ^ 2 * 0 ^ 2 + (1 - 0 ^ 2) / r)) ^ 3 ≠ 0) :
    1 / (√(r ^ 2 * 0 ^ 2 + (1 - 0 ^ 2) / r)) ^ 3 = (√r) ^ 3 := by
  norm_num

/-- At cos α = 1/√3, the angle between a cubic hhh reflection vector and the normal of a (001) platelet, the March–Dollase function equals 1/(√((r² + 2/r)/3))³. -/
theorem pole_density_at_cubic_body_diagonal_angle (r : ℝ) (hr : 0 < r) (hne : (√(r ^ 2 * (1 / √3) ^ 2 + (1 - (1 / √3) ^ 2) / r)) ^ 3 ≠ 0) :
    1 / (√(r ^ 2 * (1 / √3) ^ 2 + (1 - (1 / √3) ^ 2) / r)) ^ 3 = 1 / (√((r ^ 2 + 2 / r) / 3)) ^ 3 := by
  grind

end TwoSpecialValuesOfTheMarch
